import Mathlib

/-!
# Sheet densities and mobilities of parallel n-type layers

Uniform n-type layers, such as a silicon epilayer on its substrate, conduct in parallel in the same in-plane electric field. Layer i has electron sheet density aᵢ > 0 and mobility uᵢ > 0; the first theorem has two layers, the second three. The sheet conductance is the elementary charge times Σ aᵢuᵢ. In a weak perpendicular magnetic field, with Hall factors of 1, a Hall measurement gives the apparent sheet density (Σ aᵢuᵢ)² / Σ aᵢuᵢ² and the apparent mobility Σ aᵢuᵢ² / Σ aᵢuᵢ, which weights each layer by its conductance. The density-weighted mean mobility Σ aᵢuᵢ / Σ aᵢ, used in the first theorem, is in general not this Hall mobility.
-/

open Real

namespace SheetDensitiesAndMobilitiesOfParallel

/-- For two layers, dividing the sum of sheet density times mobility by the density-weighted mean mobility gives the total sheet density. -/
theorem total_density_from_density_weighted_mobility (a1 a2 u1 u2 : ℝ) (ha1 : 0 < a1) (ha2 : 0 < a2) (hu1 : 0 < u1) (hu2 : 0 < u2) :
    (a1 * u1 + a2 * u2) / ((a1 * u1 + a2 * u2) / (a1 + a2)) = a1 + a2 := by
  field_simp

/-- For three layers, the total sheet density times Σ aᵢuᵢ², minus (Σ aᵢuᵢ)², equals a sum over the pairs of layers. Each pair contributes the product of its two sheet densities times the square of its mobility difference. -/
theorem three_layer_mobility_difference_identity (a1 a2 a3 u1 u2 u3 : ℝ) (ha1 : 0 < a1) (ha2 : 0 < a2) (ha3 : 0 < a3) (hu1 : 0 < u1)
    (hu2 : 0 < u2) (hu3 : 0 < u3) :
    (a1 + a2 + a3) * (a1 * u1 ^ 2 + a2 * u2 ^ 2 + a3 * u3 ^ 2) - (a1 * u1 + a2 * u2 + a3 * u3) ^ 2 = a1 * a2 * (u1 - u2) ^ 2 + a1 * a3 * (u1 - u3) ^ 2 + a2 * a3 * (u2 - u3) ^ 2 := by
  ring

end SheetDensitiesAndMobilitiesOfParallel
